import Mathlib

/-!
# Moisture front in an oxide film: front motion and error propagation for the stress slope

Water enters an initially dry SiO₂ film on an impermeable substrate. It dissolves at the surface to concentration cs, diffuses with diffusivity D, and is trapped quickly and irreversibly at Ns sites per volume, one molecule per site. For Ns ≫ cs, the filled layer at time t has depth s = √(2·D·cs·t/Ns), to leading order.

Filled sites swell the oxide. Until the front reaches the substrate, the compressive change y of the thickness-averaged stress therefore follows y = b·√τ, where τ is the time divided by one hour. For two readings, qa and qb are the values of √τ, and ya and yb are the measured values of y. The least-squares slope through the origin is b = (qa·ya + qb·yb)/(qa² + qb²). With independent readings of equal uncertainty, the variance of b is the reading variance times the sum of the squared derivatives ∂b/∂ya and ∂b/∂yb.
-/

open Real

namespace MoistureFrontInAnOxideFilm

/-- For positive t, D, cs and Ns, the front depth s = √(2·D·cs·t/Ns) satisfies Ns·ds/dt = D·cs/s. The rate at which sites are filled per area equals the diffusive flux of a concentration falling linearly from cs to zero over the depth s. -/
theorem square_root_front_satisfies_flux_balance (t D cs Ns : ℝ) (ht : 0 < t) (hD : 0 < D) (hcs : 0 < cs) (hNs : 0 < Ns) :
    Ns * deriv (fun t ↦ √(2 * D * cs * t / Ns)) t = D * cs / √(2 * D * cs * t / Ns) := by
  have hder : HasDerivAt (fun t ↦ √(2 * D * cs * t / Ns)) _ t :=
    (((hasDerivAt_id' _).const_mul (2 * D * cs)).div_const Ns).sqrt (by positivity)
  rw [hder.deriv]
  field_simp

/-- For two readings with positive qa, qb, ya and yb, the least-squares slope b = (qa·ya + qb·yb)/(qa² + qb²) satisfies (∂b/∂ya)² + (∂b/∂yb)² = 1/(qa² + qb²). -/
theorem two_reading_slope_sum_of_squared_sensitivities (qa qb ya yb : ℝ) (hqa : 0 < qa) (hqb : 0 < qb) (hya : 0 < ya) (hyb : 0 < yb) :
    (deriv (fun ya ↦ (qa * ya + qb * yb) / (qa ^ 2 + qb ^ 2)) ya) ^ 2 + (deriv (fun yb ↦ (qa * ya + qb * yb) / (qa ^ 2 + qb ^ 2)) yb) ^ 2 = 1 / (qa ^ 2 + qb ^ 2) := by
  have hder1 : HasDerivAt (fun ya ↦ (qa * ya + qb * yb) / (qa ^ 2 + qb ^ 2)) _ ya :=
    (((hasDerivAt_id' _).const_mul qa).add_const (qb * yb)).div_const (qa ^ 2 + qb ^ 2)
  have hder2 : HasDerivAt (fun yb ↦ (qa * ya + qb * yb) / (qa ^ 2 + qb ^ 2)) _ yb :=
    (((hasDerivAt_id' _).const_mul qb).const_add (qa * ya)).div_const (qa ^ 2 + qb ^ 2)
  rw [hder1.deriv, hder2.deriv]
  field_simp

end MoistureFrontInAnOxideFilm
